# Two unitary coupled-cluster factors reach every real normalised state of three determinants in either order, but the same angles can give different states

Take a reference determinant $e_0$ and two excited determinants $e_1$, $e_2$. Let $U_1(x)$ rotate $e_0$ toward $e_1$ by the angle $x$ and leave $e_2$ alone, and let $U_2(y)$ rotate $e_0$ toward $e_2$ by $y$ and leave $e_1$ alone. Set both angles to $\pi/2$. In the product $U_1U_2$ the right factor acts first: it moves $e_0$ to $e_2$, which $U_1$ cannot change. In $U_2U_1$ the reference moves to $e_1$ first, and $U_2$ cannot change that:

$$U_1(\tfrac{\pi}{2})U_2(\tfrac{\pi}{2})e_0=e_2,\qquad U_2(\tfrac{\pi}{2})U_1(\tfrac{\pi}{2})e_0=e_1.$$

## Same reachable states, different angles

For a real vector $v=(v_0,v_1,v_2)$,

$$v_0^2+v_1^2+v_2^2=1\iff v=U_1(x)U_2(y)e_0\ \text{ for some real } x,y.$$

The order $U_2U_1$ also reaches every such $v$, in general with other angles. With the same $x$ and $y$ in both, the two orders give the same vector exactly when $\cos x=1$, or $\cos y=1$, or $\sin x=\sin y=0$. Vectors that differ by an overall sign count as different here, although they describe the same physical state: at $x=\pi/2$, $y=\pi$ the order $U_1U_2$ gives $-e_1$ and $U_2U_1$ gives $e_1$.

## Where factor order enters a code

A program can apply a factorised unitary coupled-cluster ansatz by multiplying the state by one factor at a time. If the angles are stored for a restart, or passed to another program, they should be read with the same factor order, whether it is recorded with them or fixed by convention; in this real three-determinant model, the $\pi/2$ case exposes a reversed order at once. A circuit drawn from left to right lists the factors in the opposite order to the matrix product.

## Amplitudes and angles

The generators are excitation minus de-excitation. On a vector $w$ they act as

$$K_1w=(-w_1,w_0,0),\qquad K_2w=(-w_2,0,w_0).$$

The first factor gives

$$U_1(x)v=(\cos x\,v_0-\sin x\,v_1,\ \sin x\,v_0+\cos x\,v_1,\ v_2).$$

Its $x$-derivative is $(-\sin x\,v_0-\cos x\,v_1,\ \cos x\,v_0-\sin x\,v_1,\ 0)$, which is $K_1U_1(x)v$. Also $U_1(0)=1$, so $U_1(x)=e^{xK_1}$. The same calculation with components 0 and 2 gives $U_2(y)=e^{yK_2}$. The rows of each factor are orthonormal because $\cos^2+\sin^2=1$ and the cross terms cancel.

The generators do not commute. Since $K_1K_2w=(0,-w_2,0)$ and $K_2K_1w=(0,0,-w_1)$,

$$[K_1,K_2]w=(0,-w_2,w_1),$$

which rotates $e_1$ toward $e_2$.

For the ansatz states, start from $U_2(y)e_0=(\cos y,0,\sin y)$ and $U_1(x)e_0=(\cos x,\sin x,0)$. Applying the other factor gives

$$U_1U_2e_0=(\cos x\cos y,\ \sin x\cos y,\ \sin y),$$
$$U_2U_1e_0=(\cos y\cos x,\ \sin x,\ \sin y\cos x).$$

The first state has squared norm $\cos^2y(\cos^2x+\sin^2x)+\sin^2y=1$. Conversely, let $v$ be normalised. Then $|v_2|\le1$, so we can take $y=\arcsin v_2$, for which

$$\cos y=\sqrt{1-v_2^2}=\sqrt{v_0^2+v_1^2}.$$

Let $x$ be the polar angle of $(v_0,v_1)$. Then $\cos y\cos x=v_0$ and $\cos y\sin x=v_1$. If $v_0=v_1=0$, any $x$ will do. For the reversed order, take $x=\arcsin v_1$ and let $y$ be the polar angle of $(v_0,v_2)$.

The two vectors agree exactly when $\sin x(\cos y-1)=0$ and $\sin y(\cos x-1)=0$. If neither cosine is 1, both sines vanish. Conversely, a cosine equal to 1 makes its own sine vanish, so each of the three listed conditions satisfies both equations.

As a numerical instance, take $v=(0.48,\,0.64,\,0.60)$, which is normalised. For $U_1U_2$ we can take $\sin y=0.6$, $\cos y=0.8$, and then $\cos x=0.6$, $\sin x=0.8$: $x\approx0.927$, $y\approx0.644$. The reversed order at these angles gives $(0.48,\,0.80,\,0.36)$ instead. It reaches $v$ at, for instance, $x=\arcsin0.64\approx0.694$ and $y=\arctan(0.60/0.48)\approx0.896$.

## Lean source

```lean
import Mathlib

open Real Matrix

namespace FactorizedUCC

noncomputable section

/-- The reference determinant e0. -/
def e0 : Fin 3 → ℝ := ![1, 0, 0]

/-- The first excited determinant e1. -/
def e1 : Fin 3 → ℝ := ![0, 1, 0]

/-- The second excited determinant e2. -/
def e2 : Fin 3 → ℝ := ![0, 0, 1]

/-- The generator of the first factor: excitation from e0 to e1 minus its de-excitation. -/
def K1 : Matrix (Fin 3) (Fin 3) ℝ := !![0, -1, 0; 1, 0, 0; 0, 0, 0]

/-- The generator of the second factor: excitation from e0 to e2 minus its de-excitation. -/
def K2 : Matrix (Fin 3) (Fin 3) ℝ := !![0, 0, -1; 0, 0, 0; 1, 0, 0]

/-- The first factor of the ansatz, rotating e0 toward e1 by the angle x. -/
def U1 (x : ℝ) : Matrix (Fin 3) (Fin 3) ℝ :=
  !![cos x, -sin x, 0; sin x, cos x, 0; 0, 0, 1]

/-- The second factor of the ansatz, rotating e0 toward e2 by the angle y. -/
def U2 (y : ℝ) : Matrix (Fin 3) (Fin 3) ℝ :=
  !![cos y, 0, -sin y; 0, 1, 0; sin y, 0, cos y]

/-- Both factors are orthogonal matrices. -/
theorem factors_orthogonal (x y : ℝ) :
    U1 x * (U1 x)ᵀ = 1 ∧ U2 y * (U2 y)ᵀ = 1 := by
  constructor
  · ext i j
    fin_cases i <;> fin_cases j <;>
      simp [U1, Matrix.mul_apply, Fin.sum_univ_three] <;>
      nlinarith [sin_sq_add_cos_sq x]
  · ext i j
    fin_cases i <;> fin_cases j <;>
      simp [U2, Matrix.mul_apply, Fin.sum_univ_three] <;>
      nlinarith [sin_sq_add_cos_sq y]

/-- The first factor starts at the identity, and every state it rotates obeys the
flow equation with generator K1. -/
theorem U1_flow (v : Fin 3 → ℝ) (x : ℝ) :
    U1 0 = 1 ∧ HasDerivAt (fun t => U1 t *ᵥ v) (K1 *ᵥ (U1 x *ᵥ v)) x := by
  constructor
  · ext i j
    fin_cases i <;> fin_cases j <;> simp [U1]
  · have hU : ∀ t, U1 t *ᵥ v =
        ![cos t * v 0 - sin t * v 1, sin t * v 0 + cos t * v 1, v 2] := by
      intro t
      ext i
      fin_cases i <;> simp [U1, Matrix.mulVec, dotProduct, Fin.sum_univ_three]
      ring
    have hK : K1 *ᵥ (U1 x *ᵥ v) =
        ![-sin x * v 0 - cos x * v 1, cos x * v 0 + -sin x * v 1, 0] := by
      rw [hU]
      ext i
      fin_cases i <;> simp [K1, Matrix.mulVec, dotProduct, Fin.sum_univ_three] <;> ring
    rw [hK, funext hU]
    -- differentiate each amplitude
    refine hasDerivAt_pi.2 fun i => ?_
    fin_cases i
    · exact ((hasDerivAt_cos x).mul_const (v 0)).fun_sub ((hasDerivAt_sin x).mul_const (v 1))
    · exact ((hasDerivAt_sin x).mul_const (v 0)).fun_add ((hasDerivAt_cos x).mul_const (v 1))
    · exact hasDerivAt_const x (v 2)

/-- The second factor starts at the identity, and every state it rotates obeys the
flow equation with generator K2. -/
theorem U2_flow (v : Fin 3 → ℝ) (y : ℝ) :
    U2 0 = 1 ∧ HasDerivAt (fun t => U2 t *ᵥ v) (K2 *ᵥ (U2 y *ᵥ v)) y := by
  constructor
  · ext i j
    fin_cases i <;> fin_cases j <;> simp [U2]
  · have hU : ∀ t, U2 t *ᵥ v =
        ![cos t * v 0 - sin t * v 2, v 1, sin t * v 0 + cos t * v 2] := by
      intro t
      ext i
      fin_cases i <;> simp [U2, Matrix.mulVec, dotProduct, Fin.sum_univ_three]
      ring
    have hK : K2 *ᵥ (U2 y *ᵥ v) =
        ![-sin y * v 0 - cos y * v 2, 0, cos y * v 0 + -sin y * v 2] := by
      rw [hU]
      ext i
      fin_cases i <;> simp [K2, Matrix.mulVec, dotProduct, Fin.sum_univ_three] <;> ring
    rw [hK, funext hU]
    refine hasDerivAt_pi.2 fun i => ?_
    fin_cases i
    · exact ((hasDerivAt_cos y).mul_const (v 0)).fun_sub ((hasDerivAt_sin y).mul_const (v 2))
    · exact hasDerivAt_const y (v 1)
    · exact ((hasDerivAt_sin y).mul_const (v 0)).fun_add ((hasDerivAt_cos y).mul_const (v 2))

/-- The commutator of the two generators is the generator that rotates e1 toward e2. -/
theorem generators_commutator :
    K1 * K2 - K2 * K1 = !![0, 0, 0; 0, 0, -1; 0, 1, 0] := by
  ext i j
  fin_cases i <;> fin_cases j <;> simp [K1, K2]

/-- The amplitudes of the ansatz state in each of the two orders of the factors. -/
theorem ansatz_states (x y : ℝ) :
    (U1 x * U2 y) *ᵥ e0 = ![cos x * cos y, sin x * cos y, sin y] ∧
    (U2 y * U1 x) *ᵥ e0 = ![cos y * cos x, sin x, sin y * cos x] := by
  constructor <;> rw [← Matrix.mulVec_mulVec] <;> ext i <;> fin_cases i <;>
    simp [U1, U2, e0, Matrix.mulVec, dotProduct, Fin.sum_univ_three]

/-- Three real amplitudes with squares summing to one have spherical angles. -/
theorem spherical_angles (a b c : ℝ) (h : a * a + b * b + c * c = 1) :
    ∃ x y, cos x * cos y = a ∧ sin x * cos y = b ∧ sin y = c := by
  have hl : -1 ≤ c := by nlinarith [mul_self_nonneg a, mul_self_nonneg b]
  have hu : c ≤ 1 := by nlinarith [mul_self_nonneg a, mul_self_nonneg b]
  -- the length of (a, b) is the cosine of the latitude
  have hn : 1 - c ^ 2 = ‖(⟨a, b⟩ : ℂ)‖ ^ 2 := by
    rw [Complex.sq_norm, Complex.normSq_apply]
    show 1 - c ^ 2 = a * a + b * b
    linarith
  have hr : cos (arcsin c) = ‖(⟨a, b⟩ : ℂ)‖ := by
    rw [Real.cos_arcsin, hn, Real.sqrt_sq (norm_nonneg _)]
  refine ⟨Complex.arg ⟨a, b⟩, arcsin c, ?_, ?_, Real.sin_arcsin hl hu⟩
  · rw [hr, mul_comm]
    exact Complex.norm_mul_cos_arg _
  · rw [hr, mul_comm]
    exact Complex.norm_mul_sin_arg _

/-- The real normalised states are exactly those the ansatz U1 U2 reaches from e0, while at
x = y = π/2 the orders U1 U2 and U2 U1 send e0 to e2 and to e1. -/
theorem ansatz_exact_and_order_dependent :
    (∀ v : Fin 3 → ℝ, v ⬝ᵥ v = 1 ↔ ∃ x y, (U1 x * U2 y) *ᵥ e0 = v) ∧
    (U1 (π / 2) * U2 (π / 2)) *ᵥ e0 = e2 ∧
    (U2 (π / 2) * U1 (π / 2)) *ᵥ e0 = e1 := by
  refine ⟨fun v => ⟨fun hv => ?_, ?_⟩, ?_, ?_⟩
  · simp only [dotProduct, Fin.sum_univ_three] at hv
    obtain ⟨x, y, h0, h1, h2⟩ := spherical_angles (v 0) (v 1) (v 2) hv
    refine ⟨x, y, ?_⟩
    rw [(ansatz_states x y).1]
    ext i
    fin_cases i
    · exact h0
    · exact h1
    · exact h2
  · -- conversely, the ansatz conserves the norm
    rintro ⟨x, y, rfl⟩
    rw [(ansatz_states x y).1]
    simp only [dotProduct, Fin.sum_univ_three]
    show cos x * cos y * (cos x * cos y) + sin x * cos y * (sin x * cos y)
      + sin y * sin y = 1
    linear_combination (cos y) ^ 2 * sin_sq_add_cos_sq x + sin_sq_add_cos_sq y
  · rw [(ansatz_states _ _).1]
    simp [e2]
  · rw [(ansatz_states _ _).2]
    simp [e1]

/-- The reversed order U2 U1 also reaches every real normalised state from e0. -/
theorem reversed_order_exact (v : Fin 3 → ℝ) (hv : v ⬝ᵥ v = 1) :
    ∃ x y, (U2 y * U1 x) *ᵥ e0 = v := by
  simp only [dotProduct, Fin.sum_univ_three] at hv
  obtain ⟨y, x, h0, h2, h1⟩ := spherical_angles (v 0) (v 2) (v 1) (by linarith)
  refine ⟨x, y, ?_⟩
  rw [(ansatz_states x y).2]
  ext i
  fin_cases i
  · exact h0
  · exact h1
  · exact h2

/-- At given angles the two orders produce the same vector from e0 exactly when one of the cosines
is one or both sines vanish. -/
theorem orders_agree_iff (x y : ℝ) :
    (U1 x * U2 y) *ᵥ e0 = (U2 y * U1 x) *ᵥ e0 ↔
      cos x = 1 ∨ cos y = 1 ∨ (sin x = 0 ∧ sin y = 0) := by
  have hsin : ∀ t : ℝ, cos t = 1 → sin t = 0 := by
    intro t ht
    have h := sin_sq_add_cos_sq t
    rw [ht] at h
    exact (pow_eq_zero_iff two_ne_zero).1 (by linarith)
  rw [(ansatz_states x y).1, (ansatz_states x y).2]
  constructor
  · intro h
    have h1 : sin x * cos y = sin x := congrFun h 1
    have h2 : sin y = sin y * cos x := congrFun h 2
    by_cases cx : cos x = 1
    · exact Or.inl cx
    by_cases cy : cos y = 1
    · exact Or.inr (Or.inl cy)
    have p1 : sin x * (cos y - 1) = 0 := by linear_combination h1
    have p2 : sin y * (cos x - 1) = 0 := by linear_combination -h2
    exact Or.inr (Or.inr ⟨(mul_eq_zero.1 p1).resolve_right (sub_ne_zero.2 cy),
      (mul_eq_zero.1 p2).resolve_right (sub_ne_zero.2 cx)⟩)
  · rintro (h | h | ⟨hx, hy⟩)
    · simp [h, hsin x h]
    · simp [h, hsin y h]
    · simp [hx, hy, mul_comm]

end

end FactorizedUCC
```

```lean
#print axioms FactorizedUCC.generators_commutator
#print axioms FactorizedUCC.ansatz_exact_and_order_dependent
#print axioms FactorizedUCC.reversed_order_exact
#print axioms FactorizedUCC.orders_agree_iff
```

```
'FactorizedUCC.generators_commutator' depends on axioms: [propext, Classical.choice, Quot.sound]
'FactorizedUCC.ansatz_exact_and_order_dependent' depends on axioms: [propext, Classical.choice, Quot.sound]
'FactorizedUCC.reversed_order_exact' depends on axioms: [propext, Classical.choice, Quot.sound]
'FactorizedUCC.orders_agree_iff' depends on axioms: [propext, Classical.choice, Quot.sound]
```

## Real states, fixed generators and existence of angles

A state is a function `Fin 3 → ℝ`, that is, three real amplitudes. `*ᵥ` applies a matrix to a vector, and `v ⬝ᵥ v = 1` is normalisation. `ansatz_exact_and_order_dependent` contains the equivalence and both $\pi/2$ values; `reversed_order_exact` and `orders_agree_iff` give the other two claims.

The proofs follow the derivation. `factors_orthogonal` and `generators_commutator` check matrix entries, while `U1_flow` and `U2_flow` differentiate each amplitude. `ansatz_states` computes both products. `spherical_angles` treats the first two amplitudes as a complex number, whose norm is $\cos y$ and whose argument is $x$. The main theorem feeds it the components of $v$, and `linear_combination` closes the norm identity; the reversed order calls it with components 1 and 2 exchanged. The agreement theorem factors the two component equations and splits on whether each cosine is 1.

The matrices assume that each generator annihilates the other excited determinant. This holds, for example, for single excitations from one occupied spin orbital into two different virtual ones. Excitations that can act in succession lead out of the three-dimensional span and are not covered, nor are complex amplitudes or longer products. The theorems give existence of angles, not uniqueness, and say nothing about whether an optimiser finds them.

For a real symmetric Hamiltonian on this span, minimising the energy over the two angles gives the lowest eigenvalue in either order, because a real normalised ground state exists. That consequence and the exponential form of the factors are added here by ordinary argument; the file contains neither a Hamiltonian nor a matrix exponential.
